import Mathlib

/-!
# Triplet exchange energy of a donor pair and the zero of the interaction

Two shallow donors hold one electron each, in the normalised real 1s orbitals a and b. V is the interaction between the donors, P swaps the electrons' coordinates, and ⟨·⟩ is the expectation value over a(1)b(2). The symbols are jj = ⟨V⟩, kk = ⟨VP⟩, the overlap ss = ⟨a|b⟩, and cc, a constant energy added to V. This addition turns jj into jj + cc and kk into kk + cc·ss². All four quantities are taken as positive, and ss² ≠ 1 wherever 1 − ss² is a denominator.

The first-order triplet energy is (jj − kk)/(1 − ss²), and the full exchange energy is this minus jj. The single-exchange energy, its part of first order in P, is −(kk − jj·ss²).
-/

open Real

namespace TripletExchangeEnergyOfADonor

/-- The full triplet exchange energy equals the single-exchange energy divided by 1 − ss². -/
theorem full_exchange_eq_single_exchange_div (jj kk ss : ℝ) (hjj : 0 < jj) (hkk : 0 < kk) (hss : 0 < ss) (hne : 1 - ss ^ 2 ≠ 0) :
    (jj - kk) / (1 - ss ^ 2) - jj = (-(kk - jj * ss ^ 2)) / (1 - ss ^ 2) := by
  field_simp
  ring

/-- Adding the constant cc to the interaction V raises the first-order triplet energy by cc. -/
theorem triplet_energy_shifts_by_constant (jj kk ss cc : ℝ) (hjj : 0 < jj) (hkk : 0 < kk) (hss : 0 < ss) (hcc : 0 < cc)
    (hne : 1 - ss ^ 2 ≠ 0) :
    (jj + cc - kk - cc * ss ^ 2) / (1 - ss ^ 2) = (jj - kk) / (1 - ss ^ 2) + cc := by
  field_simp
  ring

/-- The single-exchange energy stays the same when the constant cc is added to the interaction V. -/
theorem single_exchange_invariant_under_shift (jj kk ss cc : ℝ) (hjj : 0 < jj) (hkk : 0 < kk) (hss : 0 < ss) (hcc : 0 < cc) :
    -(kk + cc * ss ^ 2 - (jj + cc) * ss ^ 2) = -(kk - jj * ss ^ 2) := by
  ring

end TripletExchangeEnergyOfADonor
